import Mathlib

/-!
# Capacitor mismatch error in a charge-averaging column

Of n capacitors with nominal capacitance C₀, k are charged to the supply voltage and the others left at 0 V; all are then shorted together, conserving charge. The output in counts is n times the common voltage over the supply voltage, and its error is the deviation from k. The relative mismatches δ of the capacitances C₀(1 + δ) sum to A over the charged capacitors and T over all. v is the variance of one capacitor's share of the total capacitance, u = 2k − n the dot product of ±1 inputs and weights, p the shared line's capacitance divided by C₀, and x and y the standard deviations of δ for a charged and an uncharged capacitor. For four capacitances c1 to c4, tot is their sum, e4 the mean squared error over all charged pairs, and q4 the sample variance divided by the squared mean.
-/

open Real

namespace CapacitorMismatchErrorInACharge

/-- For positive A and T, the error in counts equals the linear expression A − kT/n divided by 1 + T/n. -/
theorem count_error_eq_linear_part_div (n k A T : ℝ) (hn : 0 < n) (hk : 0 < k) (hA : 0 < A) (hT : 0 < T) :
    n * (k + A) / (n + T) - k = (A - k * T / n) / (1 + T / n) := by
  field_simp
  ring

/-- The squares of k weights 1 − k/n and n − k weights k/n add up to k(1 − k/n). -/
theorem sum_of_squared_mismatch_weights (n k : ℝ) (hn : 0 < n) (hk : 0 < k) :
    k * (1 - k / n) ^ 2 + (n - k) * (k / n) ^ 2 = k * (1 - k / n) := by
  field_simp
  ring

/-- The factor k(1 − k/n) equals n/4 minus the square of k's distance from half scale, divided by n. -/
theorem variance_factor_complete_square (n k : ℝ) (hn : 0 < n) (hk : 0 < k) :
    k * (1 - k / n) = n / 4 - (k - n / 2) ^ 2 / n := by
  field_simp
  ring

/-- Adding k share variances v and k(k − 1) covariances −v/(n − 1) gives kv(n − k)/(n − 1) for the combined share of the charged capacitors. -/
theorem variance_of_charged_share (n k v : ℝ) (hn : 0 < n) (hk : 0 < k) (hv : 0 < v) (hne : n - 1 ≠ 0) :
    k * v - k * (k - 1) * v / (n - 1) = k * v * (n - k) / (n - 1) := by
  field_simp
  ring

/-- For four given capacitors of any positive capacitances, the squared error averaged over all six choices of two charged ones is 2(1 − 2/4) times q4. -/
theorem mean_sq_error_four_capacitors_two_charged (c1 c2 c3 c4 tot e4 q4 : ℝ) (hc1 : 0 < c1) (hc2 : 0 < c2) (hc3 : 0 < c3) (hc4 : 0 < c4)
    (etot : tot = c1 + c2 + c3 + c4)
    (ee4 : e4 = ((4 * (c1 + c2) / tot - 2) ^ 2 + (4 * (c1 + c3) / tot - 2) ^ 2 + (4 * (c1 + c4) / tot - 2) ^ 2 + (4 * (c2 + c3) / tot - 2) ^ 2 + (4 * (c2 + c4) / tot - 2) ^ 2 + (4 * (c3 + c4) / tot - 2) ^ 2) / 6)
    (eq4 : q4 = ((c1 - tot / 4) ^ 2 + (c2 - tot / 4) ^ 2 + (c3 - tot / 4) ^ 2 + (c4 - tot / 4) ^ 2) / 3 / (tot / 4) ^ 2) :
    e4 = 2 * (1 - 2 / 4) * q4 := by
  subst eq4 ee4 etot
  field_simp
  ring

/-- With k = (n + u)/2 and a positive dot product u, the factor 4k(1 − k/n) equals n − u²/n. -/
theorem variance_factor_in_terms_of_dot_product (n u : ℝ) (hn : 0 < n) (hu : 0 < u) :
    4 * ((n + u) / 2) * (1 - (n + u) / (2 * n)) = n - u ^ 2 / n := by
  field_simp
  ring

/-- When a charged and an uncharged capacitor with mismatch standard deviations x and y exchange roles, the changes in their weighted variances add up to (1 − 2k/n)(y² − x²). -/
theorem variance_change_on_exchanging_cells (n k x y : ℝ) (hn : 0 < n) (hk : 0 < k) (hx : 0 < x) (hy : 0 < y) :
    (1 - k / n) ^ 2 * (y ^ 2 - x ^ 2) + (k / n) ^ 2 * (x ^ 2 - y ^ 2) = (1 - 2 * k / n) * (y ^ 2 - x ^ 2) := by
  ring

/-- With all capacitors charged, an initially uncharged line and the output rescaled to n + p times the voltage ratio, the error in counts is pT/(n + p + T) for positive T. -/
theorem full_scale_error_with_line_capacitance (n T p : ℝ) (hn : 0 < n) (hT : 0 < T) (hp : 0 < p) :
    (n + p) * (n + T) / (n + T + p) - n = p * T / (n + p + T) := by
  field_simp
  ring

end CapacitorMismatchErrorInACharge
